import Mathlib

/-!
# Electron velocity after emitting or absorbing an acoustic phonon

An electron in a parabolic, isotropic band emits or absorbs one acoustic phonon. No reciprocal lattice vector is added, and the phonon's angular frequency is the sound velocity times its wave number. The electron has the effective mass mm and, before the process, the wave number kk; hb is the reduced Planck constant ħ and ss the sound velocity, the same in all directions. The angle between the wave vectors of the initial electron and the phonon is th. The wave number of the phonon is qem for emission and qab for absorption. Their values, which follow from energy and momentum conservation, enter the theorems as the premises eqem and eqab. The electron's velocity component along the phonon wave vector is hb * kk * cos th / mm before the process.
-/

open Real

namespace ElectronVelocityAfterEmittingOrAbsorbing

/-- When the electron emits a phonon of wave number qem, its velocity component along the phonon wave vector becomes twice the sound velocity minus the initial component. -/
theorem parallel_velocity_after_acoustic_emission (kk mm hb ss th qem : ℝ) (hkk : 0 < kk) (hmm : 0 < mm) (hhb : 0 < hb) (hss : 0 < ss)
    (eqem : qem = 2 * kk * cos th - 2 * mm * ss / hb) :
    hb / mm * (kk * cos th - qem) = 2 * ss - hb * kk * cos th / mm := by
  subst eqem
  field_simp
  ring

/-- When the electron absorbs a phonon of wave number qab, its velocity component along the phonon wave vector becomes twice the sound velocity minus the initial component. -/
theorem parallel_velocity_after_acoustic_absorption (kk mm hb ss th qab : ℝ) (hkk : 0 < kk) (hmm : 0 < mm) (hhb : 0 < hb) (hss : 0 < ss)
    (eqab : qab = 2 * mm * ss / hb - 2 * kk * cos th) :
    hb / mm * (kk * cos th + qab) = 2 * ss - hb * kk * cos th / mm := by
  subst eqab
  field_simp
  ring

end ElectronVelocityAfterEmittingOrAbsorbing
